import Mathlib

/-!
# Bit-line leakage and the number of rows in a static memory column

A static memory column has nr cells, one per row, on two precharged bit lines, each of capacitance c0. The selected cell draws constant read current i0 from one line; each unselected cell leaks constant current l0 from the line facing its low node. If m unselected cells store the opposite datum, charge balance makes the voltage difference between the lines change at the differential slope (i0 + (nr−1−2m)·l0)/c0. The fraction of the leakage-free slope to retain is ff.

For reaching signal vs by deadline td, the capacitance is instead c0 + nr·cr, with fixed part c0 and per-row part cr.

For voltage-dependent subthreshold leakage, v is the access transistor's drain–source voltage, vt its zero-drain-bias threshold, isc its current scale, nn its slope factor, et its drain-induced barrier lowering coefficient, and ph the thermal voltage. Counts are treated as real numbers.
-/

open Real

namespace BitLineLeakageAndTheNumber

/-- Raising the number of opposing cells from m to m + 1 changes the differential slope by −2·l0/c0. -/
theorem slope_change_per_opposing_cell (i0 l0 c0 nr m : ℝ) (hi0 : 0 < i0) (hl0 : 0 < l0) (hc0 : 0 < c0) (hnr : 0 < nr) :
    (i0 + (nr - 1 - 2 * (m + 1)) * l0) / c0 - (i0 + (nr - 1 - 2 * m) * l0) / c0 = (-2) * l0 / c0 := by
  ring

/-- When all nr − 1 unselected cells oppose the selected one, the differential slope is (i0 − (nr − 1)·l0)/c0. -/
theorem slope_when_all_unselected_cells_oppose (i0 l0 c0 nr : ℝ) (hi0 : 0 < i0) (hl0 : 0 < l0) (hc0 : 0 < c0) (hnr : 0 < nr) :
    (i0 + (nr - 1 - 2 * (nr - 1)) * l0) / c0 = (i0 - (nr - 1) * l0) / c0 := by
  ring

/-- At the row count 1 + (1 − ff)·i0/l0, with all unselected cells opposing, the differential slope equals the fraction ff of the leakage-free slope i0/c0. -/
theorem slope_at_row_limit_eq_retained_fraction (i0 l0 c0 ff : ℝ) (hi0 : 0 < i0) (hl0 : 0 < l0) (hc0 : 0 < c0) (hff : 0 < ff) :
    (i0 - (1 + (1 - ff) * i0 / l0 - 1) * l0) / c0 = ff * i0 / c0 := by
  field_simp
  ring

/-- At the row count nr = ((i0 + l0)·td − c0·vs)/(cr·vs + l0·td), the charge (c0 + nr·cr)·vs needed for the signal equals the differential charge td·(i0 − (nr − 1)·l0) drawn by the deadline with all unselected cells opposing. -/
theorem deadline_met_exactly_at_deadline_row_limit (i0 l0 c0 td vs cr : ℝ) (hi0 : 0 < i0) (hl0 : 0 < l0) (hc0 : 0 < c0) (htd : 0 < td)
    (hvs : 0 < vs) (hcr : 0 < cr) :
    (c0 + ((i0 + l0) * td - c0 * vs) / (cr * vs + l0 * td) * cr) * vs = td * (i0 - (((i0 + l0) * td - c0 * vs) / (cr * vs + l0 * td) - 1) * l0) := by
  field_simp
  ring

/-- At zero gate–source voltage, the subthreshold current isc·exp((et·v − vt)/(nn·ph))·(1 − exp(−v/ph)) has the derivative isc·exp((et·v − vt)/(nn·ph))·(et·(1 − exp(−v/ph))/(nn·ph) + exp(−v/ph)/ph) with respect to the drain–source voltage v. -/
theorem subthreshold_leakage_deriv_drain_voltage (v ph nn et vt isc : ℝ) (hv : 0 < v) (hph : 0 < ph) (hnn : 0 < nn) (het : 0 < et)
    (hvt : 0 < vt) (hisc : 0 < isc) :
    deriv (fun v ↦ isc * exp ((0 - vt + et * v) / (nn * ph)) * (1 - exp ((-v) / ph))) v = isc * exp ((et * v - vt) / (nn * ph)) * (et * (1 - exp ((-v) / ph)) / (nn * ph) + exp ((-v) / ph) / ph) := by
  have hder : HasDerivAt (fun v ↦ isc * exp ((0 - vt + et * v) / (nn * ph)) * (1 - exp ((-v) / ph))) _ v :=
    (((((hasDerivAt_id' _).const_mul et).const_add (0 - vt)).div_const (nn * ph)).exp.const_mul isc).fun_mul (((hasDerivAt_id' _).fun_neg.div_const ph).exp.const_sub 1)
  rw [hder.deriv]
  ring

end BitLineLeakageAndTheNumber
